import Mathlib

/-!
# Retention time and read time of a three-transistor gain cell

In a three-transistor gain cell, a constant leakage current il discharges the storage node of capacitance cs, the gate of a square-law transistor. Its overdrive u is gate voltage minus threshold, x is its drain voltage, and its saturation current is (bb/2)·u². A read must lower a floating bitline of capacitance cbl by the voltage sg within the read time tq. With a strong read switch, the lowest sufficient overdrive is um = √(2·cbl·sg/(bb·tq)). The overdrive falls from u0, just after writing, to um in the retention time cs·(u0 − um)/il. Against q = 1/√tq this is the line tz − tz·rt·q, where tz is the time to reach threshold and rt the square root of the shortest read time of a freshly written cell. Its values at qa and qb are taua and taub.
-/

open Real

namespace RetentionTimeAndReadTimeOf

/-- The difference-of-squares form of the transistor current, with u − x in the second square, equals the square-law expression for the current below saturation. -/
theorem difference_of_squares_eq_triode_current (bb u x : ℝ) (hbb : 0 < bb) (hu : 0 < u) (hx : 0 < x) :
    bb / 2 * (u ^ 2 - (u - x) ^ 2) = bb * (u * x - x ^ 2 / 2) := by
  ring

/-- The derivative of the below-saturation current expression with respect to the overdrive is bb times the drain voltage. -/
theorem deriv_triode_current_wrt_overdrive (bb u x : ℝ) (hbb : 0 < bb) (hu : 0 < u) (hx : 0 < x) :
    deriv (fun u ↦ bb * (u * x - x ^ 2 / 2)) u = bb * x := by
  have hder : HasDerivAt (fun u ↦ bb * (u * x - x ^ 2 / 2)) _ u :=
    (((hasDerivAt_id' _).mul_const x).sub_const (x ^ 2 / 2)).const_mul bb
  rw [hder.deriv]
  ring

/-- The derivative of the below-saturation current expression with respect to the drain voltage is bb times the overdrive minus the drain voltage. -/
theorem deriv_triode_current_wrt_drain_voltage (bb u x : ℝ) (hbb : 0 < bb) (hu : 0 < u) (hx : 0 < x) :
    deriv (fun x ↦ bb * (u * x - x ^ 2 / 2)) x = bb * (u - x) := by
  have hder : HasDerivAt (fun x ↦ bb * (u * x - x ^ 2 / 2)) _ x :=
    (((hasDerivAt_id' _).const_mul u).fun_sub (((hasDerivAt_id' _).fun_pow 2).div_const 2)).const_mul bb
  rw [hder.deriv]
  ring

/-- The retention time gained per unit of added read time is cs·um/(2·il·tq). -/
theorem deriv_retention_time_wrt_read_time (bb cbl sg tq cs il u0 um : ℝ) (hbb : 0 < bb) (hcbl : 0 < cbl) (hsg : 0 < sg)
    (htq : 0 < tq) (hcs : 0 < cs) (hil : 0 < il) (hu0 : 0 < u0)
    (eum : um = √(2 * cbl * sg / (bb * tq))) :
    deriv (fun tq ↦ cs * (u0 - √(2 * cbl * sg / (bb * tq))) / il) tq = cs * um / (2 * il * tq) := by
  subst eum
  have hder : HasDerivAt (fun tq ↦ cs * (u0 - √(2 * cbl * sg / (bb * tq))) / il) _ tq :=
    (((((hasDerivAt_const _ (2 * cbl * sg)).fun_div ((hasDerivAt_id' _).const_mul bb) (by positivity)).sqrt (by positivity)).const_sub u0).const_mul cs).div_const il
  rw [hder.deriv]
  grind

/-- To first order, a small relative increase of the transistor factor bb lengthens the retention time by cs·um/(2·il) times that relative increase. -/
theorem retention_sensitivity_to_transistor_factor (bb cbl sg tq cs il u0 um : ℝ) (hbb : 0 < bb) (hcbl : 0 < cbl) (hsg : 0 < sg)
    (htq : 0 < tq) (hcs : 0 < cs) (hil : 0 < il) (hu0 : 0 < u0)
    (eum : um = √(2 * cbl * sg / (bb * tq))) :
    bb * deriv (fun bb ↦ cs * (u0 - √(2 * cbl * sg / (bb * tq))) / il) bb = cs * um / (2 * il) := by
  subst eum
  have hder : HasDerivAt (fun bb ↦ cs * (u0 - √(2 * cbl * sg / (bb * tq))) / il) _ bb :=
    (((((hasDerivAt_const _ (2 * cbl * sg)).fun_div ((hasDerivAt_id' _).mul_const tq) (by positivity)).sqrt (by positivity)).const_sub u0).const_mul cs).div_const il
  rw [hder.deriv]
  grind

/-- To first order, a small relative increase of the bitline capacitance shortens the retention time by cs·um/(2·il) times that relative increase. -/
theorem retention_sensitivity_to_bitline_capacitance (bb cbl sg tq cs il u0 um : ℝ) (hbb : 0 < bb) (hcbl : 0 < cbl) (hsg : 0 < sg)
    (htq : 0 < tq) (hcs : 0 < cs) (hil : 0 < il) (hu0 : 0 < u0)
    (eum : um = √(2 * cbl * sg / (bb * tq))) :
    cbl * deriv (fun cbl ↦ cs * (u0 - √(2 * cbl * sg / (bb * tq))) / il) cbl = (-cs) * um / (2 * il) := by
  subst eum
  have hder : HasDerivAt (fun cbl ↦ cs * (u0 - √(2 * cbl * sg / (bb * tq))) / il) _ cbl :=
    (((((((hasDerivAt_id' _).const_mul 2).mul_const sg).div_const (bb * tq)).sqrt (by positivity)).const_sub u0).const_mul cs).div_const il
  rw [hder.deriv]
  grind

/-- To first order, a small relative increase of the required bitline signal shortens the retention time by cs·um/(2·il) times that relative increase. -/
theorem retention_sensitivity_to_required_signal (bb cbl sg tq cs il u0 um : ℝ) (hbb : 0 < bb) (hcbl : 0 < cbl) (hsg : 0 < sg)
    (htq : 0 < tq) (hcs : 0 < cs) (hil : 0 < il) (hu0 : 0 < u0)
    (eum : um = √(2 * cbl * sg / (bb * tq))) :
    sg * deriv (fun sg ↦ cs * (u0 - √(2 * cbl * sg / (bb * tq))) / il) sg = (-cs) * um / (2 * il) := by
  subst eum
  have hder : HasDerivAt (fun sg ↦ cs * (u0 - √(2 * cbl * sg / (bb * tq))) / il) _ sg :=
    ((((((hasDerivAt_id' _).const_mul (2 * cbl)).div_const (bb * tq)).sqrt (by positivity)).const_sub u0).const_mul cs).div_const il
  rw [hder.deriv]
  grind

/-- Two points on the line of retention time against q, taken at different q, give the time tz at which the storage node reaches threshold. -/
theorem threshold_time_from_two_retention_times (qa qb tz rt taua taub : ℝ) (hqa : 0 < qa) (hqb : 0 < qb) (htz : 0 < tz) (hrt : 0 < rt)
    (hne : qb - qa ≠ 0) (etaua : taua = tz - tz * rt * qa) (etaub : taub = tz - tz * rt * qb) :
    (taua * qb - taub * qa) / (qb - qa) = tz := by
  subst etaub etaua
  field_simp
  ring

/-- Two points on the line of retention time against q give rt, the square root of the shortest read time of a freshly written cell, provided that taua·qb and taub·qa differ. -/
theorem sqrt_shortest_read_time_from_two_retention_times (qa qb tz rt taua taub : ℝ) (hqa : 0 < qa) (hqb : 0 < qb) (htz : 0 < tz) (hrt : 0 < rt)
    (hne : taua * qb - taub * qa ≠ 0) (etaua : taua = tz - tz * rt * qa)
    (etaub : taub = tz - tz * rt * qb) :
    (taua - taub) / (taua * qb - taub * qa) = rt := by
  subst etaub etaua
  grind

end RetentionTimeAndReadTimeOf
